import Mathlib

/-!
# Element balances and Gibbs energy curvature identities for tungsten deposition from WF₆ and H₂

A closed ideal gas mixture of WF₆, WF₄, H₂, HF and Ar lies over excess solid tungsten at uniform temperature T and pressure. Two reactions occur: deposition, WF₆ + 3 H₂ → W + 6 HF, with extent x, and etching, 2 WF₆ + W → 3 WF₄, with extent y. Amounts are per mole of WF₆ fed, and hs and zs are the feeds of H₂ and Ar. The amounts of WF₆, WF₄, H₂ and HF are n6 = 1 − x − 2y, n4 = 3y, nH = hs − 3x and nF = 6x. The total gas amount is Nt = 1 + hs + zs + 2x + y. With g the Gibbs energy divided by RT, gxx, gxy and gyy denote ∂²g/∂x², ∂²g/∂x∂y and ∂²g/∂y², whose expressions are taken as premises.
-/

open Real

namespace ElementBalancesAndGibbsEnergyCurvature

/-- The amounts of WF₆, WF₄, H₂, HF and Ar add up to the total gas amount Nt = 1 + hs + zs + 2x + y. -/
theorem gas_amounts_sum_to_total (x y hs zs Nt n4 n6 nF nH : ℝ) (hx : 0 < x) (hy : 0 < y) (hhs : 0 < hs) (hzs : 0 < zs)
    (eNt : Nt = 1 + hs + zs + 2 * x + y) (en4 : n4 = 3 * y) (en6 : n6 = 1 - x - 2 * y)
    (enF : nF = 6 * x) (enH : nH = hs - 3 * x) :
    n6 + n4 + nH + nF + zs = Nt := by
  subst enH enF en6 en4 eNt
  ring

/-- WF₆, WF₄ and HF together hold six moles of fluorine atoms per mole of WF₆ fed. -/
theorem fluorine_balance (x y n4 n6 nF : ℝ) (hx : 0 < x) (hy : 0 < y) (en4 : n4 = 3 * y)
    (en6 : n6 = 1 - x - 2 * y) (enF : nF = 6 * x) :
    6 * n6 + 4 * n4 + nF = 6 := by
  subst enF en6 en4
  ring

/-- The tungsten in WF₆ and WF₄ plus the net deposit x − y equals the one mole of tungsten fed as WF₆. -/
theorem tungsten_balance (x y n4 n6 : ℝ) (hx : 0 < x) (hy : 0 < y) (en4 : n4 = 3 * y) (en6 : n6 = 1 - x - 2 * y) :
    n6 + n4 + (x - y) = 1 := by
  subst en6 en4
  ring

/-- H₂ and HF together hold the 2·hs moles of hydrogen atoms fed as H₂. -/
theorem hydrogen_balance (x hs nF nH : ℝ) (hx : 0 < x) (hhs : 0 < hs) (enF : nF = 6 * x) (enH : nH = hs - 3 * x) :
    2 * nH + nF = 2 * hs := by
  subst enH enF
  ring

/-- Given the second derivatives gyy = 4/n6 + 9/n4 − 1/Nt and gxy = 2/n6 − 2/Nt of the reduced Gibbs energy, the combination gyy − 2·gxy equals 9/n4 + 3/Nt. -/
theorem gyy_minus_twice_gxy_eq (x y hs zs Nt n6 gxy n4 gyy : ℝ) (hx : 0 < x) (hy : 0 < y) (hhs : 0 < hs) (hzs : 0 < zs)
    (hne : n6 ≠ 0) (eNt : Nt = 1 + hs + zs + 2 * x + y) (en6 : n6 = 1 - x - 2 * y)
    (egxy : gxy = 2 / n6 - 2 / Nt) (en4 : n4 = 3 * y) (egyy : gyy = 4 / n6 + 9 / n4 - 1 / Nt) :
    gyy - 2 * gxy = 9 / n4 + 3 / Nt := by
  subst egyy en4 egxy en6 eNt
  ring

/-- Given the second derivatives gxx = 1/n6 + 9/nH + 36/nF − 4/Nt and gxy = 2/n6 − 2/Nt of the reduced Gibbs energy, the combination gxx − gxy/2 equals 9/nH + 36/nF − 3/Nt. -/
theorem gxx_minus_half_gxy_eq (x y hs zs Nt n6 nF nH gxx gxy : ℝ) (hx : 0 < x) (hy : 0 < y) (hhs : 0 < hs)
    (hzs : 0 < zs) (hne : n6 ≠ 0) (hne1 : nH ≠ 0) (eNt : Nt = 1 + hs + zs + 2 * x + y)
    (en6 : n6 = 1 - x - 2 * y) (enF : nF = 6 * x) (enH : nH = hs - 3 * x)
    (egxx : gxx = 1 / n6 + 9 / nH + 36 / nF - 4 / Nt) (egxy : gxy = 2 / n6 - 2 / Nt) :
    gxx - gxy / 2 = 9 / nH + 36 / nF - 3 / Nt := by
  subst egxy egxx enH enF en6 eNt
  ring

end ElementBalancesAndGibbsEnergyCurvature
